import Mathlib

/-!
# Magnetoelastic shear strain of a cubic crystal and the uncertainty of the coupling constant B₂

A stress-free, saturated cubic crystal such as iron has an elastic energy density plus a magnetoelastic term linear in strain. In the first theorem x11, x12, x44 are the stiffnesses c₁₁, c₁₂, c₄₄; b1, b2 are the coupling constants B₁, B₂; e1, e2, e3 are the normal strains; g6 is the engineering shear strain γxy = 2εxy. The magnetisation's squared direction cosines α₁², α₂² are u1, u2, and √(u1·u2) stands for α₁α₂. Terms in the other two shears, independent of γxy, are omitted.

In the second theorem q is the strain-gauge amplitude Λ₂ = (3/2)λ₁₁₁, with λ₁₁₁ the [111] magnetostriction constant, and g is the relative gauge-factor error, so B₂ = −2(1+g)Λ₂c₄₄. The standard uncertainties of Λ₂, g, c₄₄ are w, wg, w44; their errors are independent. The hypotheses take all quantities except the strains and g as positive.
-/

open Real

namespace MagnetoelasticShearStrainOfACubic

/-- For positive stiffnesses, coupling constants and direction cosines α₁, α₂, the derivative of the energy density with respect to the shear strain γxy vanishes at γxy = −B₂α₁α₂/c₄₄. -/
theorem energy_stationary_in_shear_strain (x11 x12 x44 b1 b2 u1 u2 e1 e2 e3 : ℝ) (hx11 : 0 < x11) (hx12 : 0 < x12) (hx44 : 0 < x44)
    (hb1 : 0 < b1) (hb2 : 0 < b2) (hu1 : 0 < u1) (hu2 : 0 < u2) :
    deriv (fun g6 ↦ x11 * (e1 ^ 2 + e2 ^ 2 + e3 ^ 2) / 2 + x12 * (e1 * e2 + e2 * e3 + e3 * e1) + x44 * g6 ^ 2 / 2 + b1 * (u1 * e1 + u2 * e2 + (1 - u1 - u2) * e3) + b2 * √(u1 * u2) * g6) ((-b2) * √(u1 * u2) / x44) = 0 := by
  have hder : HasDerivAt (fun g6 ↦ x11 * (e1 ^ 2 + e2 ^ 2 + e3 ^ 2) / 2 + x12 * (e1 * e2 + e2 * e3 + e3 * e1) + x44 * g6 ^ 2 / 2 + b1 * (u1 * e1 + u2 * e2 + (1 - u1 - u2) * e3) + b2 * √(u1 * u2) * g6) _ ((-b2) * √(u1 * u2) / x44) :=
    ((((((hasDerivAt_id' _).fun_pow 2).const_mul x44).div_const 2).const_add (x11 * (e1 ^ 2 + e2 ^ 2 + e3 ^ 2) / 2 + x12 * (e1 * e2 + e2 * e3 + e3 * e1))).add_const (b1 * (u1 * e1 + u2 * e2 + (1 - u1 - u2) * e3))).fun_add ((hasDerivAt_id' _).const_mul (b2 * √(u1 * u2)))
  rw [hder.deriv]
  grind

/-- For positive Λ₂ and c₄₄, first-order propagation of independent errors through B₂ = −2(1+g)Λ₂c₄₄ at g = 0 gives the squared relative uncertainty (w/Λ₂)² + wg² + (w44/c₄₄)². -/
theorem relative_variance_of_shear_coupling_constant (x44 q w wg w44 : ℝ) (hx44 : 0 < x44) (hq : 0 < q) (hw : 0 < w) (hwg : 0 < wg)
    (hw44 : 0 < w44) (hne : ((-2) * (1 + 0) * q * x44) ^ 2 ≠ 0) :
    ((deriv (fun q ↦ (-2) * (1 + 0) * q * x44) q * w) ^ 2 + (deriv (fun g ↦ (-2) * (1 + g) * q * x44) 0 * wg) ^ 2 + (deriv (fun x44 ↦ (-2) * (1 + 0) * q * x44) x44 * w44) ^ 2) / ((-2) * (1 + 0) * q * x44) ^ 2 = w ^ 2 / q ^ 2 + wg ^ 2 + w44 ^ 2 / x44 ^ 2 := by
  have hder1 : HasDerivAt (fun q ↦ (-2) * (1 + 0) * q * x44) _ q :=
    ((hasDerivAt_id' _).const_mul ((-2) * (1 + 0))).mul_const x44
  have hder2 : HasDerivAt (fun g ↦ (-2) * (1 + g) * q * x44) _ 0 :=
    ((((hasDerivAt_id' _).const_add 1).const_mul (-2)).mul_const q).mul_const x44
  have hder3 : HasDerivAt (fun x44 ↦ (-2) * (1 + 0) * q * x44) _ x44 :=
    (hasDerivAt_id' _).const_mul ((-2) * (1 + 0) * q)
  rw [hder1.deriv, hder2.deriv, hder3.deriv]
  field_simp
  ring

end MagnetoelasticShearStrainOfACubic
